import Mathlib

/-!
# Layer hopping and diffusion temperature in a crystal

Atoms in a crystal hop between neighbouring layers parallel to its surface. Below the surface layer, inward and outward hops are equally likely. The layer number n counts inward from 0 at the surface. Each atom hops at the total rate g, and the layer spacing is b. The concentration is linear in depth, with value q at the surface and gradient m > 0, so it rises inward; z is the depth of the outer of two neighbouring layers. A layer holds b times the local concentration in atoms per unit area.

For diffusion at constant temperature T, the coefficient is D = D₀ exp(−E/(kT)), with k the Boltzmann constant. The duration is t, and s = E/k. The depth x to be reached is 2√(Dt), with 4D₀/x² = 10 in the inverse unit of t. For 10t > 1, the lowest temperature that reaches x is s/ln(10t).
-/

open Real

namespace LayerHoppingAndDiffusionTemperatureIn

/-- For a hop from layer n that goes inward or outward with equal probability, the mean change of the squared layer number is 1, whatever n is. -/
theorem mean_change_of_squared_layer_number_per_hop (n : ℝ) (hn : 0 < n) :
    ((n + 1) ^ 2 + (n - 1) ^ 2 - 2 * n ^ 2) / 2 = 1 := by
  ring

/-- The net inward flux between two neighbouring layers, half the hop rate times the difference of their atoms per unit area, equals −(g b²/2) times the concentration gradient m. -/
theorem net_inward_flux_proportional_to_gradient (z g b q m : ℝ) (hz : 0 < z) (hg : 0 < g) (hb : 0 < b) (hq : 0 < q) (hm : 0 < m) :
    g / 2 * (b * (q + m * z) - b * (q + m * (z + b))) = (-(g * b ^ 2 / 2)) * m := by
  ring

/-- The duration t times the derivative of the temperature s/ln(10t) with respect to t equals minus the square of that temperature divided by s. -/
theorem slope_of_temperature_in_log_time (t s : ℝ) (ht : 0 < t) (hs : 0 < s) (hne : log (10 * t) ≠ 0) :
    t * deriv (fun t ↦ s / log (10 * t)) t = (-(s / log (10 * t)) ^ 2) / s := by
  have hder : HasDerivAt (fun t ↦ s / log (10 * t)) _ t :=
    (hasDerivAt_const _ s).fun_div (((hasDerivAt_id' _).const_mul 10).log (by positivity)) hne
  rw [hder.deriv]
  field_simp
  ring

end LayerHoppingAndDiffusionTemperatureIn
